import Mathlib

/-!
# Emission during stress and the charge state of a two-state defect

A two-state defect captures a charge during stress and emits it during recovery. The rates are constant at each bias, the bias switches instantaneously, the defect is empty at the start of stress, and no capture occurs during recovery.

For recovery, t is the emission time counted from the end of stress and a is the mean emission time at the recovery bias. For a defect charged at the end of stress, the emission time has the density t/a · exp(−t/a) per unit ln t.

For stress, x is the stress duration divided by the mean capture time, and r is the mean capture time divided by the mean emission time, both at the stress bias. Wf is the probability that the defect is charged at the end of stress, with emission during stress included.
-/

open Real

namespace EmissionDuringStressAndTheCharge

/-- The derivative of the emission density t/a · exp(−t/a) with respect to ln t, written as t times its derivative with respect to t, equals the density times 1 − t/a. -/
theorem log_time_slope_of_emission_density (t a : ℝ) (ht : 0 < t) (ha : 0 < a) :
    t * deriv (fun t ↦ t / a * exp ((-t) / a)) t = t / a * exp ((-t) / a) * (1 - t / a) := by
  have hder : HasDerivAt (fun t ↦ t / a * exp ((-t) / a)) _ t :=
    ((hasDerivAt_id' _).div_const a).fun_mul ((hasDerivAt_id' _).fun_neg.div_const a).exp
  rw [hder.deriv]
  ring

/-- At t = a, the emission density per unit ln t has the value 1/e. -/
theorem emission_density_at_mean_emission_time (a : ℝ) (ha : 0 < a) :
    a / a * exp ((-a) / a) = exp (-1) := by
  field_simp

/-- The probability Wf = (1 − exp(−(1 + r)x))/(1 + r) satisfies the rate equation dWf/dx = 1 − Wf − r·Wf, with the capture term 1 − Wf and the emission term −r·Wf. -/
theorem charged_probability_satisfies_rate_equation (x r Wf : ℝ) (hx : 0 < x) (hr : 0 < r) (eWf : Wf = (1 - exp ((-(1 + r)) * x)) / (1 + r)) :
    deriv (fun x ↦ (1 - exp ((-(1 + r)) * x)) / (1 + r)) x = 1 - Wf - r * Wf := by
  subst eWf
  have hder : HasDerivAt (fun x ↦ (1 - exp ((-(1 + r)) * x)) / (1 + r)) _ x :=
    (((hasDerivAt_id' _).const_mul (-(1 + r))).exp.const_sub 1).div_const (1 + r)
  rw [hder.deriv]
  field_simp
  ring

/-- The derivative of the charged probability with respect to r at r = 0, for fixed x, is −(1 − (1 + x)·exp(−x)). -/
theorem first_order_coefficient_of_emission_during_stress (x : ℝ) (hx : 0 < x) :
    deriv (fun r ↦ (1 - exp ((-(1 + r)) * x)) / (1 + r)) 0 = -(1 - (1 + x) * exp (-x)) := by
  have hder : HasDerivAt (fun r ↦ (1 - exp ((-(1 + r)) * x)) / (1 + r)) _ 0 :=
    ((((hasDerivAt_id' _).const_add 1).fun_neg.mul_const x).exp.const_sub 1).fun_div ((hasDerivAt_id' _).const_add 1) (by positivity)
  rw [hder.deriv]
  ring

end EmissionDuringStressAndTheCharge
